import Mathlib

/-!
# Interaction energy of an alumina particle and a tungsten oxide surface in a salt solution

An alumina particle of radius Rs approaches a tungsten oxide surface in a salt solution, where a dispersant makes both surfaces negative. The model energy is a screened repulsion Rs·Zs·exp(−κh) minus a van der Waals attraction Rs·As/(6h), for a gap h much smaller than Rs and with zero energy at infinite separation. Here κ is the inverse screening length, Zs the repulsion coefficient (energy per length) and As the Hamaker constant; Zs and As are taken as independent of salt. The variable x = κh is the gap in units of the screening length. The reference value kcs = 6·Zs/(e·As) is an inverse length, with e = exp 1 the base of natural logarithms, and s = κ/kcs is the reduced inverse screening length.
-/

open Real

namespace InteractionEnergyOfAnAluminaParticle

/-- The sum of screened repulsion and van der Waals attraction, with κ written as s·kcs, equals (Rs·Zs/x)·(x·exp(−x) − s/e). -/
theorem interaction_energy_in_reduced_variables (x Zs As Rs s kcs : ℝ) (hx : 0 < x) (hZs : 0 < Zs) (hAs : 0 < As) (hRs : 0 < Rs)
    (hs : 0 < s) (ekcs : kcs = 6 * Zs / (exp 1 * As)) :
    Rs * (Zs * exp (-x) - As * s * kcs / (6 * x)) = Rs * Zs / x * (x * exp (-x) - s / exp 1) := by
  subst ekcs
  field_simp

/-- The derivative of the interaction energy with respect to the reduced gap x, at fixed s, is (Rs·Zs/x²)·(s/e − x²·exp(−x)). -/
theorem deriv_interaction_energy_wrt_reduced_gap (x Zs Rs s : ℝ) (hx : 0 < x) (hZs : 0 < Zs) (hRs : 0 < Rs) (hs : 0 < s) :
    deriv (fun x ↦ Rs * Zs / x * (x * exp (-x) - s / exp 1)) x = Rs * Zs / x ^ 2 * (s / exp 1 - x ^ 2 * exp (-x)) := by
  have hder : HasDerivAt (fun x ↦ Rs * Zs / x * (x * exp (-x) - s / exp 1)) _ x :=
    ((hasDerivAt_const _ (Rs * Zs)).fun_div (hasDerivAt_id' _) (by positivity)).fun_mul (((hasDerivAt_id' _).fun_mul (hasDerivAt_id' _).fun_neg.exp).sub_const (s / exp 1))
  rw [hder.deriv]
  field_simp
  ring

end InteractionEnergyOfAnAluminaParticle
